# Twirling a spin one-half over a finite non-abelian subgroup of SU(2) depolarises it completely

The group $G$ is taken as a finite subgroup of U(2), and membership of SU(2) is a separate condition, $\det U = 1$. This shows which results need the determinant. An operator is any complex $2\times2$ matrix (`Mat`), with indices $0,1$ and no hermiticity assumed. `mat U` is the matrix of $U\in G$, the adjoint is written `ᴴ`, and `NonAbelian G` says that some two elements fail to commute. With $|G|$ the order of the group, the twirl is
$$\mathcal T(M)=\frac1{|G|}\sum_{U\in G} UMU^\dagger .$$
For a single spin with density matrix $\rho$, $\mathcal T(\rho)$ is the state after a pulse drawn uniformly from the finite set $G$, when it is not known which pulse was applied, and for non-abelian $G$ it equals $\mathbb 1/2$. A single known pulse gives $U\rho U^\dagger$, which is as pure as $\rho$. Integrals over all of SU(2) and higher spins are not treated.

```lean
import Mathlib

open Matrix

namespace SpinHalfTwirling

noncomputable section

/-- Operators on a spin one-half: complex 2 by 2 matrices. -/
abbrev Mat := Matrix (Fin 2) (Fin 2) ℂ

/-- The unitary group U(2). -/
abbrev U2 := Matrix.unitaryGroup (Fin 2) ℂ

/-- The matrix of an element of a subgroup of U(2). -/
def mat {G : Subgroup U2} (U : G) : Mat := U.1.1

/-- `G` lies in SU(2): every element has determinant one. -/
def InSU2 (G : Subgroup U2) : Prop := ∀ U : G, det (mat U) = 1

/-- `G` contains two elements that do not commute. -/
def NonAbelian (G : Subgroup U2) : Prop := ∃ U V : G, U * V ≠ V * U

/-- The twirl of `M`: the average of `U M U†` over the finite group `G`. -/
def twirl (G : Subgroup U2) [Fintype G] (M : Mat) : Mat :=
  (Fintype.card G : ℂ)⁻¹ • ∑ U : G, mat U * M * (mat U)ᴴ
```

## (a) When two matrices commute

Let $v(A)=(A_{00}-A_{11},A_{01},A_{10})$, which fixes the traceless part of a matrix $A$. Show that $TA=AT$ exactly when $v(T)\times v(A)=0$.

The entries of $C=TA-AT$ are
$$C_{00}=-C_{11}=T_{01}A_{10}-A_{01}T_{10},$$
$$C_{01}=A_{01}(T_{00}-T_{11})-T_{01}(A_{00}-A_{11}),$$
$$C_{10}=T_{10}(A_{00}-A_{11})-A_{10}(T_{00}-T_{11}),$$
which are the cross-product components up to sign. Each `linear_combination` matches one entry.

```lean
/-- Two 2 by 2 matrices commute exactly when their triples `(a - d, b, c)` have vanishing
cross product. -/
theorem comm_iff (T A : Mat) : T * A = A * T ↔
    T 0 1 * A 1 0 = A 0 1 * T 1 0 ∧ A 0 1 * (T 0 0 - T 1 1) = T 0 1 * (A 0 0 - A 1 1) ∧
      T 1 0 * (A 0 0 - A 1 1) = A 1 0 * (T 0 0 - T 1 1) := by
  rw [← Matrix.ext_iff]
  simp only [Fin.forall_fin_two, Matrix.mul_apply, Fin.sum_univ_two]
  constructor
  · rintro ⟨⟨h00, h01⟩, h10, -⟩
    exact ⟨by linear_combination h00, by linear_combination h01, by linear_combination h10⟩
  · rintro ⟨h1, h2, h3⟩
    exact ⟨⟨by linear_combination h1, by linear_combination h2⟩, by linear_combination h3,
      by linear_combination -h1⟩
```

## (b) A common commutant is scalar

Show that if $T$ commutes with $A$ and $B$, and $AB\ne BA$, then $T=(\operatorname{tr}T/2)\mathbb 1$.

If $v(T)\neq0$, part (a) makes $v(A)$ and $v(B)$ multiples of $v(T)$, so $v(A)\times v(B)=0$ and $AB=BA$. Hence $v(T)=0$. The steps `hb`, `hc`, `hd` each assume one component of $v(T)$ nonzero and cancel it with `mul_left_cancel₀`.

```lean
/-- A 2 by 2 matrix commuting with two matrices that do not commute with each other equals
half its trace times the identity. -/
theorem scalar_of_commute {T A B : Mat} (hA : T * A = A * T) (hB : T * B = B * T)
    (hAB : A * B ≠ B * A) : T = (trace T / 2) • (1 : Mat) := by
  obtain ⟨h1, h2, h3⟩ := (comm_iff T A).1 hA
  obtain ⟨k1, k2, k3⟩ := (comm_iff T B).1 hB
  -- any nonzero component of the traceless part of `T` would force `A B = B A`
  have hb : T 0 1 = 0 := by
    by_contra hb
    have g2 : B 0 1 * (A 0 0 - A 1 1) = A 0 1 * (B 0 0 - B 1 1) :=
      mul_left_cancel₀ hb (by linear_combination A 0 1 * k2 - B 0 1 * h2)
    exact hAB ((comm_iff A B).2
      ⟨mul_left_cancel₀ hb (by linear_combination A 0 1 * k1 - B 0 1 * h1), g2,
        mul_left_cancel₀ hb (by
          linear_combination (B 0 0 - B 1 1) * h1 - (A 0 0 - A 1 1) * k1 - T 1 0 * g2)⟩)
  have hc : T 1 0 = 0 := by
    by_contra hc
    have g3 : A 1 0 * (B 0 0 - B 1 1) = B 1 0 * (A 0 0 - A 1 1) :=
      mul_left_cancel₀ hc (by linear_combination A 1 0 * k3 - B 1 0 * h3)
    exact hAB ((comm_iff A B).2
      ⟨mul_left_cancel₀ hc (by linear_combination A 1 0 * k1 - B 1 0 * h1),
        mul_left_cancel₀ hc (by
          linear_combination (B 0 0 - B 1 1) * h1 - (A 0 0 - A 1 1) * k1 - T 0 1 * g3), g3⟩)
  have hd : T 0 0 - T 1 1 = 0 := by
    by_contra hd
    have g3 : A 1 0 * (B 0 0 - B 1 1) = B 1 0 * (A 0 0 - A 1 1) :=
      mul_left_cancel₀ hd (by linear_combination (A 0 0 - A 1 1) * k3 - (B 0 0 - B 1 1) * h3)
    exact hAB ((comm_iff A B).2
      ⟨mul_left_cancel₀ hd (by linear_combination B 1 0 * h2 - A 1 0 * k2 - T 0 1 * g3),
        mul_left_cancel₀ hd (by
          linear_combination (A 0 0 - A 1 1) * k2 - (B 0 0 - B 1 1) * h2), g3⟩)
  have h0 : T 0 0 = T 1 1 := sub_eq_zero.1 hd
  ext i j
  fin_cases i <;> fin_cases j <;> simp [trace_fin_two, h0, hb, hc]
```

## (c) Unitarity

Show that $U^\dagger U=UU^\dagger=\mathbb 1$ for $U\in G$.

Both follow from $G\subset$ U(2), a left inverse of a square matrix being a right inverse.

```lean
variable {G : Subgroup U2}

/-- Group elements satisfy `U† U = 1` and `U U† = 1`. -/
theorem mat_unitary (U : G) : (mat U)ᴴ * mat U = 1 ∧ mat U * (mat U)ᴴ = 1 :=
  ⟨Matrix.mem_unitaryGroup_iff'.mp U.1.2, Matrix.mem_unitaryGroup_iff.mp U.1.2⟩
```

## (d) Adjoint and adjugate

Show that $A^\dagger A=\mathbb 1$ and $\det A=1$ give $A^\dagger=\operatorname{adj}A$, the adjugate.

Since $A\operatorname{adj}A=(\det A)\mathbb 1=\mathbb 1$, one has $A^\dagger=A^\dagger(A\operatorname{adj}A)=\operatorname{adj}A$.

```lean
/-- A unitary 2 by 2 matrix of determinant one has adjoint equal to its adjugate. -/
theorem conjTranspose_eq_adjugate {A : Mat} (hA : Aᴴ * A = 1) (hdet : det A = 1) :
    Aᴴ = adjugate A :=
  calc Aᴴ = Aᴴ * (A * adjugate A) := by rw [mul_adjugate, hdet, one_smul, Matrix.mul_one]
    _ = adjugate A := by rw [← Matrix.mul_assoc, hA, Matrix.one_mul]
```

## (e) The twirl commutes with the group

Show that $\mathcal T(M)V=V\mathcal T(M)$ for $V\in G$.

The map $U\mapsto VU$ permutes $G$ (`Equiv.mulLeft V`), so
$$\sum_U UMU^\dagger V=\sum_U VUMU^\dagger V^\dagger V=V\sum_U UMU^\dagger .$$

```lean
/-- The twirled operator commutes with every element of the group. -/
theorem twirl_commute [Fintype G] (M : Mat) (V : G) :
    twirl G M * mat V = mat V * twirl G M := by
  -- left multiplication by `V` permutes the group
  have h : ∑ U : G, mat (V * U) * M * (mat (V * U))ᴴ = ∑ U : G, mat U * M * (mat U)ᴴ :=
    Equiv.sum_comp (Equiv.mulLeft V) (fun U : G => mat U * M * (mat U)ᴴ)
  unfold twirl
  rw [Matrix.mul_smul, Matrix.smul_mul]
  congr 1
  conv_lhs => rw [← h]
  rw [Finset.mul_sum, Finset.sum_mul]
  refine Finset.sum_congr rfl fun U _ => ?_
  have e : mat (V * U) = mat V * mat U := rfl
  rw [e, conjTranspose_mul]
  simp only [Matrix.mul_assoc, (mat_unitary V).1, Matrix.mul_one]
```

## (f) The trace is kept

Show that $\operatorname{tr}\mathcal T(M)=\operatorname{tr}M$.

Cyclicity gives $\operatorname{tr}(UMU^\dagger)=\operatorname{tr}(U^\dagger UM)=\operatorname{tr}M$ for each of the $|G|$ terms.

```lean
/-- Twirling preserves the trace. -/
theorem trace_twirl [Fintype G] (M : Mat) : trace (twirl G M) = trace M := by
  have h : ∀ U : G, trace (mat U * M * (mat U)ᴴ) = trace M := fun U => by
    rw [trace_mul_cycle, (mat_unitary U).1, Matrix.one_mul]
  have hc : (Fintype.card G : ℂ) ≠ 0 := Nat.cast_ne_zero.mpr Fintype.card_ne_zero
  unfold twirl
  rw [trace_smul, trace_sum]
  simp only [h, Finset.sum_const, Finset.card_univ, nsmul_eq_mul, smul_eq_mul]
  exact inv_mul_cancel_left₀ hc _
```

## (g) Depolarisation is equivalent to non-commutativity

For finite $G\subset$ U(2), show that $\mathcal T(M)=(\operatorname{tr}M/2)\mathbb 1$ for all $M$ if and only if $G$ is non-abelian.

If $UV\ne VU$, parts (e) and (b) make $\mathcal T(M)$ scalar and (f) fixes the coefficient; this is the second branch in Lean. Conversely, let $G$ be abelian and depolarising. Any $M$ commuting with $G$ has $UMU^\dagger=M$, so $\mathcal T(M)=M$ (`hfix`). Taking $M=V\in G$ shows that every $V$ is scalar (`hs`). Then $\begin{pmatrix}0&1\\0&0\end{pmatrix}$ commutes with $G$, so it is fixed and also mapped to a scalar, and its $01$ entry gives $1=0$. Part (b) does the work usually assigned to Schur's lemma, for two dimensions only.

```lean
/-- For a finite subgroup of U(2), the twirl sends every `M` to `(tr M / 2) 1` exactly when
the group is non-abelian. -/
theorem twirl_eq_iff [Fintype G] :
    (∀ M : Mat, twirl G M = (trace M / 2) • (1 : Mat)) ↔ NonAbelian G := by
  constructor
  · intro h
    by_contra hn
    have hc : ∀ U V : G, U * V = V * U := fun U V => by
      by_contra hne
      exact hn ⟨U, V, hne⟩
    have hfix : ∀ M : Mat, (∀ U : G, mat U * M = M * mat U) → twirl G M = M := fun M hM => by
      have e : ∀ U : G, mat U * M * (mat U)ᴴ = M := fun U => by
        rw [hM, Matrix.mul_assoc, (mat_unitary U).2, Matrix.mul_one]
      have h0 : (Fintype.card G : ℂ) ≠ 0 := Nat.cast_ne_zero.mpr Fintype.card_ne_zero
      simp only [twirl, e, Finset.sum_const, Finset.card_univ]
      rw [← Nat.cast_smul_eq_nsmul ℂ, smul_smul, inv_mul_cancel₀ h0, one_smul]
    -- every element is scalar, so the twirl fixes a non-scalar matrix
    have hs : ∀ V : G, mat V = (trace (mat V) / 2) • (1 : Mat) := fun V =>
      (hfix (mat V) fun U => congrArg mat (hc U V)).symm.trans (h (mat V))
    have hM := hfix !![0, 1; 0, 0] fun U => by
      rw [hs U, Matrix.smul_mul, Matrix.mul_smul, Matrix.one_mul, Matrix.mul_one]
    have := congrFun (congrFun (hM.symm.trans (h _)) 0) 1
    simp at this
  · rintro ⟨U, V, hUV⟩ M
    rw [← trace_twirl (G := G) M]
    exact scalar_of_commute (twirl_commute M U) (twirl_commute M V)
      fun h => hUV (Subtype.ext (Subtype.ext h))
```

## (h) Mean squared modulus of the trace

For finite non-abelian $G\subset$ U(2), show that $|G|^{-1}\sum_U \operatorname{tr}U\,\overline{\operatorname{tr}U}=1$.

Let $E_{ij}$ (`single i j 1`) have $1$ in position $ij$ and zeros elsewhere. Then $(UE_{ij}U^\dagger)_{ij}=U_{ii}\overline{U_{jj}}$ and $\operatorname{tr}E_{ij}=\delta_{ij}$, so the $ij$ entry of (g) reads $|G|^{-1}\sum_U U_{ii}\overline{U_{jj}}=\delta_{ij}/2$ (`key`). Adding the four pairs $i,j$ gives $\tfrac12+\tfrac12=1$. The bar is `star`.

```lean
/-- Over a finite non-abelian subgroup of U(2) the average of `tr U * conj (tr U)` is one. -/
theorem mean_trace_mul_conj [Fintype G] (hG : NonAbelian G) :
    (Fintype.card G : ℂ)⁻¹ * ∑ U : G, trace (mat U) * star (trace (mat U)) = 1 := by
  have e : ∀ (A : Mat) (i j : Fin 2), (A * single i j (1 : ℂ) * Aᴴ) i j
      = A i i * star (A j j) := by
    intro A i j
    simp only [Matrix.mul_apply, Fin.sum_univ_two, conjTranspose_apply]
    fin_cases i <;> fin_cases j <;> simp [Matrix.single]
  -- twirl the matrix units
  have key : ∀ i j : Fin 2, (Fintype.card G : ℂ)⁻¹ * ∑ U : G, mat U i i * star (mat U j j)
      = if i = j then 1 / 2 else 0 := by
    intro i j
    have h := congrFun (congrFun (twirl_eq_iff.2 hG (single i j 1)) i) j
    simp only [twirl, Matrix.smul_apply, Matrix.sum_apply, e, smul_eq_mul] at h
    rw [h]
    clear h
    fin_cases i <;> fin_cases j <;> simp [trace_fin_two, Matrix.single]
  have k00 := (key 0 0).trans (if_pos rfl)
  have k11 := (key 1 1).trans (if_pos rfl)
  have k01 := (key 0 1).trans (if_neg (by decide))
  have k10 := (key 1 0).trans (if_neg (by decide))
  simp only [trace_fin_two, star_add, add_mul, mul_add, Finset.sum_add_distrib]
  linear_combination k00 + k11 + k01 + k10
```

## (i) The SU(2) statement

For finite non-abelian $G\subset$ SU(2), show that $\mathcal T(M)=(\operatorname{tr}M/2)\mathbb 1$ for all $M$ and $|G|^{-1}\sum_U(\operatorname{tr}U)^2=1$.

The first claim is (g). The adjugate swaps the diagonal entries, so by (d) $\overline{\operatorname{tr}U}=\operatorname{tr}U^\dagger=U_{11}+U_{00}=\operatorname{tr}U$ (`hr`), and (h) becomes the second claim. `InSU2 G` is used as a hypothesis only here.

```lean
/-- For a finite non-abelian subgroup of SU(2), the twirl of every `M` is `(tr M / 2) 1` and
the average of `(tr U)²` is one. -/
theorem su2_twirling [Fintype G] (hS : InSU2 G) (hG : NonAbelian G) :
    (∀ M : Mat, twirl G M = (trace M / 2) • (1 : Mat)) ∧
      (Fintype.card G : ℂ)⁻¹ * ∑ U : G, trace (mat U) ^ 2 = 1 := by
  refine ⟨twirl_eq_iff.2 hG, ?_⟩
  -- traces in SU(2) are real
  have hr : ∀ U : G, star (trace (mat U)) = trace (mat U) := fun U => by
    rw [← trace_conjTranspose, conjTranspose_eq_adjugate (mat_unitary U).1 (hS U)]
    simp [trace_fin_two, adjugate_fin_two, add_comm]
  simpa only [hr, sq] using mean_trace_mul_conj hG
```

Two small groups, evaluated here without Lean, show what each hypothesis does. The abelian group $\{\pm\mathbb 1\}\subset$ SU(2) has $\mathcal T(M)=M$ and mean $(\operatorname{tr}U)^2=4$. With $\sigma_x,\sigma_y,\sigma_z$ the Pauli matrices, the sixteen products of a phase in $\{\pm1,\pm i\}$ with $\mathbb 1,\sigma_x,\sigma_y,\sigma_z$ form a non-abelian group not contained in SU(2). It depolarises, but its mean of $(\operatorname{tr}U)^2$ is $(4+4-4-4)/16=0$.

## (j) The quaternion group satisfies the hypotheses

For $z^4=1$ let $D(z)=\begin{pmatrix}z&0\\0&z^3\end{pmatrix}$ and $N(z)=\begin{pmatrix}0&z\\-z^3&0\end{pmatrix}$. Show that these matrices form a finite non-abelian subgroup of SU(2).

For $w^4=1$, using $w^9=w$,
$$D(z)D(w)=D(zw),\quad D(z)N(w)=N(zw),\quad N(z)D(w)=N(zw^3),\quad N(z)N(w)=D(-zw^3).$$
Since $z^4=1$ gives $|z|=1$, both matrices are unitary. In Lean, `Q8` consists of the elements of U(2) of this form, so unitarity comes with membership and is checked explicitly only for the two matrices `hX` and `hY` below. The determinant is $z^4=1$, so by (d) the inverses are the adjugates $D(z^3)$ and $N(-z)$. These are the cases in `mul_mem'` and `inv_mem'`.

```lean
/-- The quaternion group: the unitary matrices `diag (z, z³)` and `antidiag (z, -z³)` with
`z⁴ = 1`. -/
def Q8 : Subgroup U2 where
  carrier := {U | ∃ z : ℂ, z ^ 4 = 1 ∧ (U.1 = !![z, 0; 0, z ^ 3] ∨ U.1 = !![0, z; -z ^ 3, 0])}
  one_mem' := ⟨1, by norm_num, Or.inl (by rw [one_pow]; exact Matrix.one_fin_two)⟩
  mul_mem' := by
    rintro U V ⟨z, hz, hU⟩ ⟨w, hw, hV⟩
    have E : ∀ {a b c d a' b' c' d' : ℂ}, a = a' → b = b' → c = c' → d = d' →
        !![a, b; c, d] = !![a', b'; c', d'] := by
      intros; subst_vars; rfl
    have e : (U * V).1 = U.1 * V.1 := rfl
    have p1 : (z * w) ^ 4 = 1 := by rw [mul_pow, hz, hw, one_mul]
    have p2 : (z * w ^ 3) ^ 4 = 1 := by
      linear_combination w ^ 12 * hz + (w ^ 8 + w ^ 4 + 1) * hw
    rcases hU with hU | hU <;> rcases hV with hV | hV
    · refine ⟨_, p1, Or.inl (e.trans ?_)⟩
      rw [hU, hV, Matrix.mul_fin_two]
      apply E <;> ring1
    · refine ⟨_, p1, Or.inr (e.trans ?_)⟩
      rw [hU, hV, Matrix.mul_fin_two]
      apply E <;> ring1
    · refine ⟨_, p2, Or.inr (e.trans ?_)⟩
      rw [hU, hV, Matrix.mul_fin_two]
      apply E <;> first | ring1 | linear_combination z ^ 3 * w * (w ^ 4 + 1) * hw
    · refine ⟨-(z * w ^ 3), by linear_combination p2, Or.inl (e.trans ?_)⟩
      rw [hU, hV, Matrix.mul_fin_two]
      apply E <;> first | ring1 | linear_combination z ^ 3 * w * (w ^ 4 + 1) * hw
  inv_mem' := by
    rintro U ⟨z, hz, hU⟩
    have hd : det U.1 = 1 := by
      rcases hU with hU | hU <;> rw [hU, det_fin_two_of] <;> linear_combination hz
    have e : (U⁻¹).1 = adjugate U.1 :=
      conjTranspose_eq_adjugate (Matrix.mem_unitaryGroup_iff'.mp U.2) hd
    rcases hU with hU | hU
    · refine ⟨z ^ 3, by linear_combination (z ^ 8 + z ^ 4 + 1) * hz, Or.inl (e.trans ?_)⟩
      have h9 : (z ^ 3) ^ 3 = z := by linear_combination z * (z ^ 4 + 1) * hz
      rw [hU, adjugate_fin_two_of, h9, neg_zero]
    · refine ⟨-z, by linear_combination hz, Or.inr (e.trans ?_)⟩
      have h3 : (-z) ^ 3 = -z ^ 3 := by ring
      rw [hU, adjugate_fin_two_of, h3]
```

The set lies in two images of the finite set of fourth roots of unity (`hS`, `hT`). If $D(i)=i\sigma_z$ and $N(1)=i\sigma_y$ commuted, the $01$ condition of (a) would read $2i=0$ (`h2`). In Pauli notation the elements are $\pm\mathbb 1,\pm i\sigma_x,\pm i\sigma_y,\pm i\sigma_z$; the theorem states finiteness and not the order eight.

```lean
/-- The quaternion group is a finite non-abelian subgroup of SU(2). -/
theorem Q8_witness : Finite Q8 ∧ InSU2 Q8 ∧ NonAbelian Q8 := by
  classical
  refine ⟨?_, ?_, ?_⟩
  · have hS : {z : ℂ | z ^ 4 = 1}.Finite :=
      (Polynomial.nthRoots 4 (1 : ℂ)).toFinset.finite_toSet.subset fun z hz =>
        Finset.mem_coe.mpr (Multiset.mem_toFinset.mpr
          ((Polynomial.mem_nthRoots (by norm_num)).mpr hz))
    have hT := (hS.image fun z : ℂ => (!![z, 0; 0, z ^ 3] : Mat)).union
      (hS.image fun z : ℂ => (!![0, z; -z ^ 3, 0] : Mat))
    have hQ : (Q8 : Set U2).Finite := by
      refine (Set.Finite.preimage (f := (Subtype.val : U2 → Mat))
        Subtype.val_injective.injOn hT).subset ?_
      rintro U ⟨z, hz, h | h⟩
      · exact Or.inl ⟨z, hz, h.symm⟩
      · exact Or.inr ⟨z, hz, h.symm⟩
    exact hQ.to_subtype
  · rintro ⟨U, z, hz, hU⟩
    show det U.1 = 1
    rcases hU with hU | hU <;> rw [hU, det_fin_two_of] <;> linear_combination hz
  · have h3 : Complex.I ^ 3 = -Complex.I := by linear_combination Complex.I * Complex.I_sq
    have h4 : Complex.I ^ 4 = 1 := by linear_combination (Complex.I ^ 2 - 1) * Complex.I_sq
    have hX : (!![Complex.I, 0; 0, -Complex.I] : Mat) ∈ unitaryGroup (Fin 2) ℂ := by
      rw [mem_unitaryGroup_iff, ← Matrix.ext_iff]
      simp only [Fin.forall_fin_two, Matrix.mul_apply, Fin.sum_univ_two, Matrix.star_apply]
      simp
    have hY : (!![0, 1; -1, 0] : Mat) ∈ unitaryGroup (Fin 2) ℂ := by
      rw [mem_unitaryGroup_iff, ← Matrix.ext_iff]
      simp only [Fin.forall_fin_two, Matrix.mul_apply, Fin.sum_univ_two, Matrix.star_apply]
      simp
    refine ⟨⟨⟨_, hX⟩, Complex.I, h4, Or.inl (by rw [h3])⟩,
      ⟨⟨_, hY⟩, 1, by norm_num, Or.inr (by rw [one_pow])⟩, fun h => ?_⟩
    have h2 : (1 : ℂ) * (Complex.I - -Complex.I) = 0 * (0 - 0) :=
      ((comm_iff !![Complex.I, 0; 0, -Complex.I] !![0, 1; -1, 0]).1 (congrArg mat h)).2.1
    exact Complex.I_ne_zero (by linear_combination (1 / 2 : ℂ) * h2)

end

end SpinHalfTwirling
```

```lean
#print axioms SpinHalfTwirling.su2_twirling
-- 'SpinHalfTwirling.su2_twirling' depends on axioms: [propext, Classical.choice, Quot.sound]
```
